import Mathlib

/-!
# Incubation delay in atomic layer deposition of HfO₂ on H-terminated Si

HfO₂ is grown on initially bare H-terminated Si by atomic layer deposition. Per cycle, bare substrate gains the thickness Gs and existing film gains Gf, where thickness means deposited volume per substrate area. Each cycle covers a fraction b of the substrate still bare, and covered area stays covered. Gs, Gf and b are the same in every cycle, and the coverage at the start of a cycle sets its growth.

The late, straight part of thickness against cycle number, extrapolated to zero thickness, gives the delay (1 − Gs/Gf)/b in cycles; a negative value is a head start. If all material landing on bare substrate in a cycle sits on the area newly covered in that cycle, the new patches have the mean thickness tp = Gs/b.
-/

open Real

namespace IncubationDelayInAtomicLayerDeposition

/-- With Gs and Gf held fixed, the derivative of the delay with respect to b is minus the delay divided by b. -/
theorem deriv_delay_wrt_coverage_fraction_at_fixed_substrate_growth (Gs Gf b : ℝ) (hGs : 0 < Gs) (hGf : 0 < Gf) (hb : 0 < b) :
    deriv (fun b ↦ (1 - Gs / Gf) / b) b = (-((1 - Gs / Gf) / b)) / b := by
  have hder : HasDerivAt (fun b ↦ (1 - Gs / Gf) / b) _ b :=
    (hasDerivAt_const _ (1 - Gs / Gf)).fun_div (hasDerivAt_id' _) (by positivity)
  rw [hder.deriv]
  ring

/-- With the patch thickness tp and Gf held fixed, so that Gs = b·tp varies with b, the derivative of the delay with respect to b is −1/b². -/
theorem deriv_delay_wrt_coverage_fraction_at_fixed_patch_thickness (Gf tp b : ℝ) (hGf : 0 < Gf) (htp : 0 < tp) (hb : 0 < b) :
    deriv (fun b ↦ (1 - b * tp / Gf) / b) b = (-1) / b ^ 2 := by
  have hder : HasDerivAt (fun b ↦ (1 - b * tp / Gf) / b) _ b :=
    ((((hasDerivAt_id' _).mul_const tp).div_const Gf).const_sub 1).fun_div (hasDerivAt_id' _) (by positivity)
  rw [hder.deriv]
  ring

/-- Doubling b at fixed patch thickness tp and fixed Gf changes the delay by −1/(2b), where b is the original value. -/
theorem delay_change_on_doubling_coverage_fraction_at_fixed_patch_thickness (Gf tp b : ℝ) (hGf : 0 < Gf) (htp : 0 < tp) (hb : 0 < b) :
    (1 - 2 * b * tp / Gf) / (2 * b) - (1 - b * tp / Gf) / b = (-1) / (2 * b) := by
  ring

/-- The change in delay from doubling b at fixed Gs, −(1 − Gs/Gf)/(2b), and the change from then doubling Gs at the doubled b, −Gs/(2b·Gf), add up to −1/(2b). Here b and Gs are the original values. -/
theorem delay_changes_on_doubling_coverage_fraction_then_substrate_growth_sum (Gs Gf b : ℝ) (hGs : 0 < Gs) (hGf : 0 < Gf) (hb : 0 < b) :
    (-(1 - Gs / Gf)) / (2 * b) - Gs / (2 * b * Gf) = (-1) / (2 * b) := by
  ring

end IncubationDelayInAtomicLayerDeposition
